import Mathlib

/-!
# Gallium loss to a sheet of particles above a growing GaN film

Gallium diffuses steadily, with constant coefficient D, through a stagnant gas layer of thickness d, from a fixed concentration at the top to a perfectly absorbing wafer. A thin sheet of particles at height h captures gallium at a rate per unit area S times the local concentration. With relative height xx = h/d and strength Kx = Sd/D, the growth rate is multiplied by η = 1/(1 + B), where B = Kx·xx·(1 − xx).

If the particles instead fill a slab of thickness w centred on h, ax = h − w/2 is the height of its lower edge and kx = √(S/(Dw)) is an inverse length. With J the flux into the wafer, the concentration at height z is (J/D)·z below the slab and (J/D)·[ax·cosh(kx·(z − ax)) + sinh(kx·(z − ax))/kx] inside it.
-/

open Real

namespace GalliumLossToASheetOf

/-- The loss parameter B = Kx·xx·(1 − xx) equals Kx·(1/4 − (xx − 1/2)²). -/
theorem loss_parameter_completed_square (xx Kx : ℝ) (hxx : 0 < xx) (hKx : 0 < Kx) :
    Kx * xx * (1 - xx) = Kx * (1 / 4 - (xx - 1 / 2) ^ 2) := by
  ring

/-- At fixed positive strength Kx, the derivative of the growth factor η with respect to the relative height xx vanishes at xx = 1/2. -/
theorem growth_factor_stationary_at_mid_height (Kx : ℝ) (hKx : 0 < Kx) (hne : 1 + Kx * (1 / 2) * (1 - 1 / 2) ≠ 0) :
    deriv (fun xx ↦ 1 / (1 + Kx * xx * (1 - xx))) (1 / 2) = 0 := by
  have hder : HasDerivAt (fun xx ↦ 1 / (1 + Kx * xx * (1 - xx))) _ (1 / 2) :=
    (hasDerivAt_const _ 1).fun_div ((((hasDerivAt_id' _).const_mul Kx).fun_mul ((hasDerivAt_id' _).const_sub 1)).const_add 1) (by positivity)
  rw [hder.deriv]
  ring

/-- At the slab's lower edge z = ax, the concentration profile inside the slab, divided by J/D, equals ax, the value of the linear profile below the slab on the same scale. -/
theorem slab_profile_matches_linear_profile_at_lower_edge (kx ax : ℝ) (hkx : 0 < kx) (hax : 0 < ax) :
    ax * cosh (kx * (ax - ax)) + sinh (kx * (ax - ax)) / kx = ax := by
  norm_num

end GalliumLossToASheetOf
